import Mathlib

/-!
# Frequency derivative of the two-plasmon peak term in the Qian–Vignale exchange-correlation kernel

The Qian–Vignale interpolation assumes a line shape for the long-wavelength longitudinal exchange-correlation kernel f of the uniform electron gas. In Hartree atomic units, Im f(ω) = −(2ω_p/n)(p + h), where n is the density, ω_p the plasma frequency, p a term fixing the low-frequency slope and high-frequency tail, and h a peak term.

The variable x is the reduced frequency ω/(2ω_p). For x > 0, h(x) = x³ exp(−(x − Om)²/Gs), where Gs > 0 is the width parameter Γ and the real number Om is the center Ω of the Gaussian factor. The model requires h to peak at the two-plasmon frequency, x = 1, which leads to the choice of center OmG = 1 − 3Gs/2. The symbol hG denotes h(x) with that center. Derivatives are taken with respect to x at fixed width parameter and center.
-/

open Real

namespace FrequencyDerivativeOfTheTwoPlasmon

/-- For positive reduced frequency x, positive width parameter Gs and any center Om, the derivative of the peak term h with respect to x equals −2(x² − Om·x − 3Gs/2)/(Gs·x) times h(x). -/
theorem peak_term_derivative (x Gs Om : ℝ) (hx : 0 < x) (hGs : 0 < Gs) :
    deriv (fun x ↦ x ^ 3 * exp ((-(x - Om) ^ 2) / Gs)) x = (-2) / (Gs * x) * (x ^ 2 - Om * x - 3 * Gs / 2) * x ^ 3 * exp ((-(x - Om) ^ 2) / Gs) := by
  have hder : HasDerivAt (fun x ↦ x ^ 3 * exp ((-(x - Om) ^ 2) / Gs)) _ x :=
    ((hasDerivAt_id' _).fun_pow 3).fun_mul ((((hasDerivAt_id' _).sub_const Om).fun_pow 2).fun_neg.div_const Gs).exp
  rw [hder.deriv]
  field_simp
  ring

/-- For positive x and Gs, and with the center OmG = 1 − 3Gs/2, the derivative of the peak term with respect to x equals −2(x − 1)(x + 3Gs/2)/(Gs·x) times its value hG. -/
theorem peak_term_derivative_factorizes_for_two_plasmon_condition (x Gs OmG hG : ℝ) (hx : 0 < x) (hGs : 0 < Gs) (eOmG : OmG = 1 - 3 * Gs / 2)
    (ehG : hG = x ^ 3 * exp ((-(x - OmG) ^ 2) / Gs)) :
    deriv (fun x ↦ x ^ 3 * exp ((-(x - (1 - 3 * Gs / 2)) ^ 2) / Gs)) x = (-2) * (x - 1) * (x + 3 * Gs / 2) / (Gs * x) * hG := by
  subst ehG eOmG
  have hder : HasDerivAt (fun x ↦ x ^ 3 * exp ((-(x - (1 - 3 * Gs / 2)) ^ 2) / Gs)) _ x :=
    ((hasDerivAt_id' _).fun_pow 3).fun_mul ((((hasDerivAt_id' _).sub_const (1 - 3 * Gs / 2)).fun_pow 2).fun_neg.div_const Gs).exp
  rw [hder.deriv]
  field_simp
  ring

end FrequencyDerivativeOfTheTwoPlasmon
